import Mathlib

/-!
# Ionic mixing in the H₂ singlet wave function: two algebraic identities

Two electrons in a spin singlet move around two clamped protons A and B. With a real orbital a on A and its mirror image b on B, the unnormalised spatial trial function is

Ψ = a(1)b(2) + b(1)a(2) + c·[a(1)a(2) + b(1)b(2)],

the covalent Heitler–London part plus an ionic part with coefficient c.

In the theorems, a1 and a2 are the values of orbital a at the positions of electrons 1 and 2, and b1 and b2 are the corresponding values of b. The symbol cs is the ionic coefficient c, and mus is the coefficient μ with which each orbital is mixed into the other, giving a + μb and b + μa. All these quantities are taken to be positive real numbers, and the identities hold pointwise between the orbital values.
-/

open Real

namespace IonicMixingInTheHSinglet

/-- The Heitler–London form built from the mixed orbitals a + μb and b + μa equals (1 + μ²) times the trial function Ψ with ionic coefficient c = 2μ/(1 + μ²). -/
theorem covalent_form_of_mixed_orbitals_eq_scaled_covalent_ionic_form (a1 a2 b1 b2 mus : ℝ) (ha1 : 0 < a1) (ha2 : 0 < a2) (hb1 : 0 < b1) (hb2 : 0 < b2)
    (hmus : 0 < mus) :
    (a1 + mus * b1) * (b2 + mus * a2) + (b1 + mus * a1) * (a2 + mus * b2) = (1 + mus ^ 2) * (a1 * b2 + b1 * a2 + 2 * mus / (1 + mus ^ 2) * (a1 * a2 + b1 * b2)) := by
  field_simp
  ring

/-- The trial function Ψ equals (1 + c)/2 times the product with both electrons in the sum orbital a + b, minus (1 − c)/2 times the product with both electrons in the difference orbital a − b. -/
theorem covalent_ionic_form_eq_two_configuration_form (a1 a2 b1 b2 cs : ℝ) (ha1 : 0 < a1) (ha2 : 0 < a2) (hb1 : 0 < b1) (hb2 : 0 < b2)
    (hcs : 0 < cs) :
    a1 * b2 + b1 * a2 + cs * (a1 * a2 + b1 * b2) = (1 + cs) * (a1 + b1) * (a2 + b2) / 2 - (1 - cs) * (a1 - b1) * (a2 - b2) / 2 := by
  ring

end IonicMixingInTheHSinglet
